import Mathlib

/-!
# Vacancy-limited decomposition of adsorbed silyl and germyl groups

Adsorbed XH₃ groups (X = Si, Ge) decompose irreversibly on a randomly mixed surface: XH₃ → XH₂ + H, then XH₂ → XH + H. Each step consumes one vacant site; its rate is a constant (p for the first, q for the second) times the reactant and vacancy coverages. Nothing else reacts, adsorbs or desorbs. Coverages are site fractions: initially n0 for XH₃, v0 for vacancies, zero for XH₂ and XH. The deficit d = 2·n0 − v0 is vacancy demand minus supply.

y is laboratory time; x is vacancy time, the integral of the vacancy coverage over laboratory time. Asym, Bsym, Csym and Wsym are the coverages of XH₃, XH₂, XH and vacancies as functions of x. Vt is the vacancy coverage at time y when p = 2q. Their closed forms are taken as given.
-/

open Real

namespace VacancyLimitedDecompositionOfAdsorbedSilyl

/-- The XH₃ coverage Asym = n0·exp(−p·x) has derivative −p·Asym with respect to the vacancy time x. -/
theorem trihydride_solves_rate_equation (p x n0 Asym : ℝ) (hp : 0 < p) (hx : 0 < x) (hn0 : 0 < n0)
    (eAsym : Asym = n0 * exp ((-p) * x)) :
    deriv (fun x ↦ n0 * exp ((-p) * x)) x = (-p) * Asym := by
  subst eAsym
  have hder : HasDerivAt (fun x ↦ n0 * exp ((-p) * x)) _ x :=
    ((hasDerivAt_id' _).const_mul (-p)).exp.const_mul n0
  rw [hder.deriv]
  ring

/-- For unequal rate constants, the closed form of the XH₂ coverage has derivative p·Asym − q·Bsym with respect to vacancy time: formation by the first step minus loss by the second. -/
theorem dihydride_solves_rate_equation (p q x n0 Asym Bsym : ℝ) (hp : 0 < p) (hq : 0 < q) (hx : 0 < x) (hn0 : 0 < n0)
    (hne : q - p ≠ 0) (eAsym : Asym = n0 * exp ((-p) * x))
    (eBsym : Bsym = n0 * p * (exp ((-p) * x) - exp ((-q) * x)) / (q - p)) :
    deriv (fun x ↦ n0 * p * (exp ((-p) * x) - exp ((-q) * x)) / (q - p)) x = p * Asym - q * Bsym := by
  subst eBsym eAsym
  have hder : HasDerivAt (fun x ↦ n0 * p * (exp ((-p) * x) - exp ((-q) * x)) / (q - p)) _ x :=
    ((((hasDerivAt_id' _).const_mul (-p)).exp.fun_sub ((hasDerivAt_id' _).const_mul (-q)).exp).const_mul (n0 * p)).div_const (q - p)
  rw [hder.deriv]
  field_simp
  ring

/-- For unequal rate constants, the closed form of the XH coverage has derivative q·Bsym with respect to vacancy time. -/
theorem monohydride_solves_rate_equation (p q x n0 Bsym : ℝ) (hp : 0 < p) (hq : 0 < q) (hx : 0 < x) (hn0 : 0 < n0)
    (hne : q - p ≠ 0) (eBsym : Bsym = n0 * p * (exp ((-p) * x) - exp ((-q) * x)) / (q - p)) :
    deriv (fun x ↦ n0 * (1 - (q * exp ((-p) * x) - p * exp ((-q) * x)) / (q - p))) x = q * Bsym := by
  subst eBsym
  have hder : HasDerivAt (fun x ↦ n0 * (1 - (q * exp ((-p) * x) - p * exp ((-q) * x)) / (q - p))) _ x :=
    ((((((hasDerivAt_id' _).const_mul (-p)).exp.const_mul q).fun_sub (((hasDerivAt_id' _).const_mul (-q)).exp.const_mul p)).div_const (q - p)).const_sub 1).const_mul n0
  rw [hder.deriv]
  ring

/-- For unequal rate constants, the closed forms of the XH₃, XH₂ and XH coverages add up to the initial XH₃ coverage n0. -/
theorem fragment_coverages_sum_to_initial_coverage (p q x n0 Asym Bsym Csym : ℝ) (hp : 0 < p) (hq : 0 < q) (hx : 0 < x) (hn0 : 0 < n0)
    (hne : q - p ≠ 0) (eAsym : Asym = n0 * exp ((-p) * x))
    (eBsym : Bsym = n0 * p * (exp ((-p) * x) - exp ((-q) * x)) / (q - p))
    (eCsym : Csym = n0 * (1 - (q * exp ((-p) * x) - p * exp ((-q) * x)) / (q - p))) :
    Asym + Bsym + Csym = n0 := by
  subst eCsym eBsym eAsym
  field_simp
  ring

/-- For unequal rate constants and a positive deficit, the closed form of the vacancy coverage equals the outstanding demand for vacancies, 2·Asym + Bsym, minus the deficit d. -/
theorem vacancy_coverage_eq_demand_minus_deficit (p q x n0 d Asym Bsym Wsym : ℝ) (hp : 0 < p) (hq : 0 < q) (hx : 0 < x) (hn0 : 0 < n0)
    (hd : 0 < d) (hne : q - p ≠ 0) (eAsym : Asym = n0 * exp ((-p) * x))
    (eBsym : Bsym = n0 * p * (exp ((-p) * x) - exp ((-q) * x)) / (q - p))
    (eWsym : Wsym = n0 * ((2 * q - p) * exp ((-p) * x) - p * exp ((-q) * x)) / (q - p) - d) :
    Wsym = 2 * Asym + Bsym - d := by
  subst eWsym eBsym eAsym
  field_simp
  ring

/-- For unequal rate constants and a positive deficit, the closed form of the vacancy coverage has derivative −(p·Asym + q·Bsym) with respect to vacancy time. -/
theorem vacancy_coverage_derivative_in_vacancy_time (p q x n0 d Asym Bsym : ℝ) (hp : 0 < p) (hq : 0 < q) (hx : 0 < x) (hn0 : 0 < n0)
    (hd : 0 < d) (hne : q - p ≠ 0) (eAsym : Asym = n0 * exp ((-p) * x))
    (eBsym : Bsym = n0 * p * (exp ((-p) * x) - exp ((-q) * x)) / (q - p)) :
    deriv (fun x ↦ n0 * ((2 * q - p) * exp ((-p) * x) - p * exp ((-q) * x)) / (q - p) - d) x = -(p * Asym + q * Bsym) := by
  subst eBsym eAsym
  have hder : HasDerivAt (fun x ↦ n0 * ((2 * q - p) * exp ((-p) * x) - p * exp ((-q) * x)) / (q - p) - d) _ x :=
    ((((((hasDerivAt_id' _).const_mul (-p)).exp.const_mul (2 * q - p)).fun_sub (((hasDerivAt_id' _).const_mul (-q)).exp.const_mul p)).const_mul n0).div_const (q - p)).sub_const d
  rw [hder.deriv]
  field_simp
  ring

/-- The expression (p + q·r)/(2 + r), which at zero deficit is the rate of change of the reciprocal vacancy coverage in laboratory time for an XH₂ to XH₃ ratio r, equals p at r = p/(q − p), provided the denominators are nonzero. -/
theorem reciprocal_vacancy_rate_expression_eq_first_rate_constant (p q : ℝ) (hp : 0 < p) (hq : 0 < q) (hne : 2 + p / (q - p) ≠ 0) (hne1 : q - p ≠ 0) :
    (p + q * p / (q - p)) / (2 + p / (q - p)) = p := by
  grind

/-- For a positive deficit, Vt = d·v0/((v0 + d)·exp(q·d·y) − v0) has derivative −q·Vt·(Vt + d) with respect to laboratory time y. This is the vacancy rate equation for p = 2q. -/
theorem vacancy_coverage_solves_laboratory_time_equation (q y v0 d Vt : ℝ) (hq : 0 < q) (hy : 0 < y) (hv0 : 0 < v0) (hd : 0 < d)
    (hne : (v0 + d) * exp (q * d * y) - v0 ≠ 0)
    (eVt : Vt = d * v0 / ((v0 + d) * exp (q * d * y) - v0)) :
    deriv (fun y ↦ d * v0 / ((v0 + d) * exp (q * d * y) - v0)) y = (-q) * Vt * (Vt + d) := by
  subst eVt
  have hder : HasDerivAt (fun y ↦ d * v0 / ((v0 + d) * exp (q * d * y) - v0)) _ y :=
    (hasDerivAt_const _ (d * v0)).fun_div ((((hasDerivAt_id' _).const_mul (q * d)).exp.const_mul (v0 + d)).sub_const v0) hne
  rw [hder.deriv]
  grind

/-- For a positive deficit, the reciprocal of the closed form Vt equals (1/v0 + 1/d)·exp(q·d·y) − 1/d. -/
theorem reciprocal_vacancy_coverage_in_laboratory_time (q y v0 d Vt : ℝ) (hq : 0 < q) (hy : 0 < y) (hv0 : 0 < v0) (hd : 0 < d)
    (hne : (v0 + d) * exp (q * d * y) - v0 ≠ 0) (hne1 : Vt ≠ 0)
    (eVt : Vt = d * v0 / ((v0 + d) * exp (q * d * y) - v0)) :
    1 / Vt = (1 / v0 + 1 / d) * exp (q * d * y) - 1 / d := by
  subst eVt
  field_simp
  ring

/-- When the first rate constant is twice the second and the deficit is positive, the closed form of the vacancy coverage in vacancy time reduces to 2·n0·exp(−q·x) − d. -/
theorem vacancy_coverage_single_exponential_at_rate_ratio_two (q x n0 d : ℝ) (hq : 0 < q) (hx : 0 < x) (hn0 : 0 < n0) (hd : 0 < d)
    (hne : q - 2 * q ≠ 0) :
    n0 * ((2 * q - 2 * q) * exp ((-(2 * q)) * x) - 2 * q * exp ((-q) * x)) / (q - 2 * q) - d = 2 * n0 * exp ((-q) * x) - d := by
  field_simp
  ring

end VacancyLimitedDecompositionOfAdsorbedSilyl
